import Mathlib

/-!
# Conditional reflection of a photon from a one-sided cavity: amplitudes for the Duan–Kimble phase gate

A resonant photon reflects from a one-sided cavity containing an emitter whose ground state |1⟩ couples to light while |0⟩ does not. The following reflection amplitudes are premises.

Single-mode model: r₀ = 1−2η and r₁ = 1−2η/(1+C). Here etas (η) is the input mirror's share of the cavity decay rate κ, and Ccs (C) the cooperativity 4g²/(κγ), with emitter–cavity coupling g and emission rate γ out of the cavity.

Waveguide model: round trips sum to (ρ−X)/(1−ρX). Here rhos (ρ) is the input mirror's reflection amplitude, ells (ℓ) the attenuator's round-trip amplitude factor, Vcs (V) the emitter's coupling to each direction, vgr (v) the group velocity, Lcs (L) the cavity length, and yys (y) is 2Γ/γ, with guided emission rate Γ = 2V²/v. For |1⟩, Xres is the round-trip factor X and Cpr the effective cooperativity C′; Xone and Cone are their lossless (ℓ=1) values.
-/

open Real

namespace ConditionalReflectionOfAPhotonFrom

/-- For a lossless cavity (η = 1) with the emitter in |1⟩, the probability 1 − r₁² that the photon is lost equals 4C/(1 + C)². -/
theorem lossless_cavity_coupled_loss_probability (Ccs : ℝ) (hCcs : 0 < Ccs) :
    1 - (1 - 2 / (1 + Ccs)) ^ 2 = 4 * Ccs / (1 + Ccs) ^ 2 := by
  field_simp
  ring

/-- With X = ℓ(1 − y)/(1 + y) and C′ = y(1 + ρℓ)/(1 − ρℓ), the reflection amplitude (ρ − X)/(1 − ρX) is the mean of the empty-cavity amplitude (ρ − ℓ)/(1 − ρℓ) and the amplitude (ρ + ℓ)/(1 + ρℓ), with weights 1 and C′. -/
theorem round_trip_reflection_eq_weighted_mean (yys rhos ells Cpr Xres : ℝ) (hyys : 0 < yys) (hrhos : 0 < rhos) (hells : 0 < ells)
    (hne : 1 - rhos * ells ≠ 0) (hne1 : 1 - rhos * Xres ≠ 0) (hne2 : 1 + Cpr ≠ 0)
    (eCpr : Cpr = yys * (1 + rhos * ells) / (1 - rhos * ells))
    (eXres : Xres = ells * (1 - yys) / (1 + yys)) :
    (rhos - Xres) / (1 - rhos * Xres) = ((rhos - ells) / (1 - rhos * ells) + Cpr * (rhos + ells) / (1 + rhos * ells)) / (1 + Cpr) := by
  subst eXres eCpr
  field_simp
  ring

/-- For a lossless cavity with the emitter in |1⟩, where X = (1 − y)/(1 + y) and C′ = y(1 + ρ)/(1 − ρ), the reflection amplitude (ρ − X)/(1 − ρX) equals (C′ − 1)/(C′ + 1). -/
theorem lossless_round_trip_reflection_amplitude (yys rhos Cone Xone : ℝ) (hyys : 0 < yys) (hrhos : 0 < rhos) (hne : 1 - rhos ≠ 0)
    (hne1 : 1 - rhos * Xone ≠ 0) (hne2 : Cone + 1 ≠ 0)
    (eCone : Cone = yys * (1 + rhos) / (1 - rhos)) (eXone : Xone = (1 - yys) / (1 + yys)) :
    (rhos - Xone) / (1 - rhos * Xone) = (Cone - 1) / (Cone + 1) := by
  subst eXone eCone
  field_simp
  ring

/-- For a lossless cavity with the emitter in |1⟩, the relative flux (1 − ρ²)/(1 − ρX)² incident on the emitter, times the fraction 1 − X² that does not return, equals 4C′/(1 + C′)². -/
theorem lossless_round_trip_loss_probability (yys rhos Cone Xone : ℝ) (hyys : 0 < yys) (hrhos : 0 < rhos) (hne : 1 - rhos ≠ 0)
    (hne1 : (1 - rhos * Xone) ^ 2 ≠ 0) (hne2 : (1 + Cone) ^ 2 ≠ 0)
    (eCone : Cone = yys * (1 + rhos) / (1 - rhos)) (eXone : Xone = (1 - yys) / (1 + yys)) :
    (1 - rhos ^ 2) * (1 - Xone ^ 2) / (1 - rhos * Xone) ^ 2 = 4 * Cone / (1 + Cone) ^ 2 := by
  subst eXone eCone
  field_simp
  ring

/-- The coupling g = 2V/√(2L) of the emitter to the standing wave satisfies g² = 2Γ/T, where Γ = 2V²/v is the emission rate into the guide and T = 2L/v is the round-trip time. -/
theorem cavity_coupling_sq_eq_twice_guided_rate_over_round_trip_time (Vcs vgr Lcs : ℝ) (hVcs : 0 < Vcs) (hvgr : 0 < vgr) (hLcs : 0 < Lcs) :
    (2 * Vcs / √(2 * Lcs)) ^ 2 = 2 * (2 * Vcs ^ 2 / vgr) / (2 * Lcs / vgr) := by
  grind

/-- The resonant reflection amplitudes for the two ground states differ by r₁ − r₀ = 2ηC/(1 + C). -/
theorem reflection_amplitude_difference (Ccs etas : ℝ) (hCcs : 0 < Ccs) (hetas : 0 < etas) :
    1 - 2 * etas / (1 + Ccs) - (1 - 2 * etas) = 2 * etas * Ccs / (1 + Ccs) := by
  field_simp
  ring

/-- At the escape efficiency η = (1 + C)/(2 + C), the reflection amplitude for the emitter in |0⟩ is r₀ = −C/(C + 2). -/
theorem uncoupled_amplitude_at_balanced_escape_efficiency (Ccs : ℝ) (hCcs : 0 < Ccs) :
    1 - 2 * ((1 + Ccs) / (2 + Ccs)) = (-Ccs) / (Ccs + 2) := by
  field_simp
  ring

/-- At the escape efficiency η = (1 + C)/(2 + C), the reflection amplitude for the emitter in |1⟩ is r₁ = C/(C + 2). -/
theorem coupled_amplitude_at_balanced_escape_efficiency (Ccs : ℝ) (hCcs : 0 < Ccs) :
    1 - 2 * ((1 + Ccs) / (2 + Ccs)) / (1 + Ccs) = Ccs / (Ccs + 2) := by
  field_simp
  ring

end ConditionalReflectionOfAPhotonFrom
